import Mathlib

/-!
# Boundary values of the shear-lag stress in a thin-film grain

A grain in a thin film is bonded to a rigid substrate and responds linearly elastically. In the shear-lag model its thickness-averaged stress s(x) obeys p²·s″(x) = s(x) − s0, where x is the position along the film measured from the grain's centre. Here p is the transfer length, d is the length of the grain along x, and s0 is the initial tensile stress of the film. The grain ends at the boundaries x = −d/2 and x = d/2, where b1 and b2 are the respective normal tractions, with tension positive.
-/

open Real

namespace BoundaryValuesOfTheShearLag

/-- The stress profile s0·[1 − cosh(x/p)/cosh(d/(2p))] is zero at the grain boundary x = d/2. -/
theorem relaxed_grain_stress_zero_at_right_end (p d s0 : ℝ) (hp : 0 < p) (hd : 0 < d) (hs0 : 0 < s0) :
    s0 * (1 - cosh (d / 2 / p) / cosh (d / (2 * p))) = 0 := by
  field_simp
  ring

/-- For tensile end tractions b1 and b2, the stress profile s0 − (s0 − (b1 + b2)/2)·cosh(x/p)/cosh(d/(2p)) + ((b2 − b1)/2)·sinh(x/p)/sinh(d/(2p)) equals b2 at the grain boundary x = d/2. -/
theorem grain_stress_eq_traction_at_right_end (p d s0 b1 b2 : ℝ) (hp : 0 < p) (hd : 0 < d) (hs0 : 0 < s0) (hb1 : 0 < b1) (hb2 : 0 < b2) :
    s0 - (s0 - (b1 + b2) / 2) * cosh (d / 2 / p) / cosh (d / (2 * p)) + (b2 - b1) / 2 * sinh (d / 2 / p) / sinh (d / (2 * p)) = b2 := by
  field_simp
  ring

end BoundaryValuesOfTheShearLag
